# With a gap of at least $D$, the bare response of a localized subspace is at most $(2/D)\,\mathrm{Tr}(n-n^2)$

## A small response with two possible causes

A linear-response calculation of a Hubbard $U$ inverts a bare response. If that response is small, its inverse is large and numerical errors in it are amplified. The number alone does not show whether it is small because the excitation energies involved are large or because a shift on the localized shell hardly couples occupied to empty orbitals. In the bounds below the two enter as separate factors: a limit on the excitation energies, and a measure of the coupling computed from the occupation matrix.

## Orbitals, projector and response

Take an orthonormal basis $u_k$ of $\mathbb{C}^N$ with real energies $e_k$. Some orbitals $u_i$ are occupied and the remaining $u_a$ are empty. Let $P$ be the orthogonal projector on the localized subspace, for example the $d$ shell of one atom, and put

$$r=\sum_{i\ \mathrm{occ}}|u_i\rangle\langle u_i|,\qquad q=1-r,\qquad n=PrP .$$

The matrix $n$ is the occupation matrix of the subspace. Adding a potential shift $\alpha P$ to a non-interacting Hamiltonian with these eigenstates changes $\mathrm{Tr}\,n$ at first order by $-\alpha R$, where

$$R=\sum_{i\ \mathrm{occ}}\ \sum_{a\ \mathrm{empty}}\frac{2\,|\langle u_i,Pu_a\rangle|^2}{e_a-e_i}.$$

The factor 2 comes from the first-order term and its complex conjugate, not from spin. The sum $R$ is the definition used below; the perturbation theory behind it is background.

## Bounds from the gap and the occupation matrix

Suppose the excitation energies satisfy $e_a-e_i\ge D>0$ for every occupied–empty pair. Then

$$R\le\frac{2}{D}\,\mathrm{Tr}(n-n^2)\le\frac{\mathrm{Tr}\,P}{2D}.$$

If instead $0<e_a-e_i\le W$ for every pair, then $R\ge(2/W)\,\mathrm{Tr}(n-n^2)$. For positive excitation energies, $R=0$ exactly when $n^2=n$.

For non-interacting electrons in a finite basis, this ties the bare response used for Hubbard corrections to the fractional eigenvalues of the occupation matrix.

## From idempotency to the bounds

Since $P^2=P$,

$$n-n^2=PrP-PrPrP=PrP(1-r)P=P\,(rPqP).$$

Completeness of the orbitals gives $q=\sum_a|u_a\rangle\langle u_a|$. Cyclicity of the trace and $P^2=P$ then give

$$\mathrm{Tr}(n-n^2)=\mathrm{Tr}(rPqP)=\sum_{i,a}\langle u_i,Pu_a\rangle\langle u_a,Pu_i\rangle=\sum_{i,a}|\langle u_i,Pu_a\rangle|^2,$$

where the last step uses $P^\dagger=P$. Replacing each denominator in $R$ by the smaller number $D$ can only raise the sum, which proves the first bound. Replacing it by the larger number $W$ can only lower the sum, which proves the reverse bound.

For the bound by $\mathrm{Tr}\,P$, note that $n$ is Hermitian and $nP=Pn=n$. Hence

$$0\le\mathrm{Tr}\,(2n-P)^2=\mathrm{Tr}\,P-4\,\mathrm{Tr}(n-n^2),$$

so $\mathrm{Tr}(n-n^2)\le\tfrac14\mathrm{Tr}\,P$.

Finally, $R$ is a sum of non-negative terms. If it vanishes, every $\langle u_i,Pu_a\rangle$ vanishes, so $rPq=0$ and $n-n^2=0$. Conversely, if $n^2=n$, the trace identity makes every matrix element zero, and $R=0$.

## Three levels with numbers

Let the energies be $0$, $2$ and $4$ eV, with only the first orbital occupied, and let $P=|v\rangle\langle v|$ with $v=(2,2,1)/3$ in the orbital basis. The squared matrix elements are $(4/9)^2=16/81$ and $(2/9)^2=4/81$. The only nonzero eigenvalue of $n$ is $4/9$, so $\mathrm{Tr}(n-n^2)=4/9-16/81=20/81$, which is their sum. The response is

$$R=\frac{2\cdot16/81}{2}+\frac{2\cdot4/81}{4}=\frac{18}{81}\approx0.222\ \mathrm{eV}^{-1}.$$

With $D=2$ eV and $W=4$ eV, the lower bound is $10/81\approx0.123$, the upper bound is $20/81\approx0.247$, and $\mathrm{Tr}\,P/(2D)=0.25$, all in $\mathrm{eV}^{-1}$.

## Checking a computed response

A DFT+U code already builds an occupation matrix for each spin, and $\mathrm{Tr}(n-n^2)$ appears in the simplified rotationally invariant energy correction. The bare response can be taken from the change in the occupation of the shifted shell when the perturbed Hamiltonian is diagonalised once, with the Hartree and exchange-correlation potentials frozen. With several localized shells the bare response is a matrix, and the bound applies to its diagonal entries. For a gapped supercell with orthonormal projector orbitals, comparing its magnitude per spin with $(2/D)\,\mathrm{Tr}(n-n^2)$ costs almost nothing. Here $D$ is the Kohn–Sham gap of that spin channel in the same calculation, not a measured gap. Possible causes of a clear violation include a wrong spin factor, a wrong gap, a $P$ that is not idempotent, an unconverged diagonalisation, and a shift too large for linear response.

## Physical quantities as Lean objects

The finite type `d` labels both the components of a vector and the orbitals, so `IsOrthonormalBasis u` needs only the orthonormality relations. The expression `star (u j) ⬝ᵥ u k` is the inner product, conjugate-linear in its first argument. The set of occupied orbitals is `occ`, and its complement `occᶜ` is the set of unoccupied orbitals. The definitions `density`, `siteOccupation` and `bareResponse` are $r$, $n$ and $R$.

The hypotheses `hP` and `hPP` say that $P$ is Hermitian and idempotent, and `hgap` states the condition on the excitation energies. The gap is assumed, not derived: it stands for an insulating or molecular spectrum. The energies `e` are any real numbers satisfying that condition, and no Hamiltonian appears. The trace is a complex number in Lean, so the bounds take its real part; `trace_defect` shows that the trace of $n-n^2$ is real.

Each orbital has occupation zero or one, which excludes smearing, and the assumed gap excludes metals. The self-consistent response, and therefore $U$ itself, is not treated.

```lean
import Mathlib

open Matrix

namespace BareResponseBounds

noncomputable section

variable {d : Type*} [Fintype d] [DecidableEq d]

/-- The orbitals `u k` are orthonormal, and there are as many of them as dimensions. -/
def IsOrthonormalBasis (u : d → d → ℂ) : Prop :=
  ∀ j k, star (u j) ⬝ᵥ u k = if j = k then 1 else 0

/-- The matrix element `⟨u_i, P u_a⟩`. -/
def matrixElement (u : d → d → ℂ) (P : Matrix d d ℂ) (i a : d) : ℂ :=
  star (u i) ⬝ᵥ (P *ᵥ u a)

/-- The sum of `|u_i⟩⟨u_i|` over a set of orbitals. -/
def density (u : d → d → ℂ) (s : Finset d) : Matrix d d ℂ :=
  ∑ i ∈ s, vecMulVec (u i) (star (u i))

/-- The occupation matrix `n = P r P` of the localized subspace. -/
def siteOccupation (u : d → d → ℂ) (occ : Finset d) (P : Matrix d d ℂ) : Matrix d d ℂ :=
  P * density u occ * P

/-- For positive excitation energies, the magnitude of the bare response to a potential shift on the
localized subspace: the sum of `2 |⟨u_i, P u_a⟩|² / (e_a - e_i)` over occupied `i` and empty `a`. -/
def bareResponse (u : d → d → ℂ) (e : d → ℝ) (occ : Finset d) (P : Matrix d d ℂ) : ℝ :=
  ∑ i ∈ occ, ∑ a ∈ occᶜ, 2 * ‖matrixElement u P i a‖ ^ 2 / (e a - e i)

/-- The projectors on the occupied and on the empty orbitals add up to the identity. -/
theorem density_compl {u : d → d → ℂ} (hu : IsOrthonormalBasis u) (occ : Finset d) :
    density u occᶜ = 1 - density u occ := by
  have h1 : (Matrix.of fun x k => u k x)ᴴ * (Matrix.of fun x k => u k x) = 1 := by
    ext j k
    rw [Matrix.one_apply, ← hu j k]
    simp [Matrix.mul_apply, dotProduct]
  -- a left inverse of a square matrix is a right inverse: completeness
  have h2 := mul_eq_one_comm.mp h1
  have h3 : ∑ i, vecMulVec (u i) (star (u i)) = 1 := by
    rw [← h2]
    ext x y
    simp [Matrix.sum_apply, Matrix.mul_apply, vecMulVec_apply]
  rw [eq_sub_iff_add_eq, add_comm, ← h3]
  exact Finset.sum_add_sum_compl occ _

/-- For idempotent `P`, `n - n² = P (r P q P)`, where `r` and `q` are the projectors on the occupied
and on the empty orbitals. -/
theorem occupation_defect {u : d → d → ℂ} (hu : IsOrthonormalBasis u) (occ : Finset d)
    {P : Matrix d d ℂ} (hPP : P * P = P) :
    siteOccupation u occ P - siteOccupation u occ P * siteOccupation u occ P
      = P * (density u occ * P * density u occᶜ * P) := by
  rw [density_compl hu, siteOccupation]
  generalize density u occ = r
  have a : P * r * P * (P * r * P) = P * r * (P * P) * r * P := by noncomm_ring
  have b : P * (r * P * (1 - r) * P) = P * r * (P * P) - P * r * P * r * P := by
    noncomm_ring
  rw [a, b, hPP]

/-- `Tr(n - n²)` is the total squared matrix element of `P` between occupied and empty
orbitals. -/
theorem trace_defect {u : d → d → ℂ} (hu : IsOrthonormalBasis u) (occ : Finset d)
    {P : Matrix d d ℂ} (hP : P.IsHermitian) (hPP : P * P = P) :
    trace (siteOccupation u occ P - siteOccupation u occ P * siteOccupation u occ P)
      = ((∑ i ∈ occ, ∑ a ∈ occᶜ, ‖matrixElement u P i a‖ ^ 2 : ℝ) : ℂ) := by
  rw [occupation_defect hu occ hPP, trace_mul_comm, mul_assoc _ P P, hPP,
    show density u occ = ∑ i ∈ occ, vecMulVec (u i) (star (u i)) from rfl,
    Finset.sum_mul, Finset.sum_mul, Finset.sum_mul, trace_sum, Complex.ofReal_sum]
  refine Finset.sum_congr rfl fun i _ => ?_
  rw [density, Finset.mul_sum, Finset.sum_mul, trace_sum, Complex.ofReal_sum]
  refine Finset.sum_congr rfl fun a _ => ?_
  -- each pair contributes ⟨u_i, P u_a⟩⟨u_a, P u_i⟩
  have hswap : matrixElement u P a i = star (matrixElement u P i a) := by
    unfold matrixElement
    rw [← Matrix.star_dotProduct, Matrix.star_mulVec, hP.eq, Matrix.dotProduct_mulVec]
  have hpair : trace (vecMulVec (u i) (star (u i)) * P * vecMulVec (u a) (star (u a)) * P)
      = matrixElement u P i a * matrixElement u P a i := by
    unfold matrixElement
    rw [vecMulVec_mul, vecMulVec_mul_vecMulVec, vecMulVec_mul, trace_vecMulVec,
      smul_vecMul, dotProduct_smul, dotProduct_comm (u i), ← Matrix.dotProduct_mulVec,
      ← Matrix.dotProduct_mulVec, smul_eq_mul]
  rw [hpair, hswap, Complex.star_def, Complex.mul_conj, Complex.normSq_eq_norm_sq]

/-- Main bound: with all excitation energies at least `D > 0`, the bare response is at most
`(2/D) Tr(n - n²)`. -/
theorem bareResponse_le {u : d → d → ℂ} (hu : IsOrthonormalBasis u) {e : d → ℝ}
    {occ : Finset d} {P : Matrix d d ℂ} (hP : P.IsHermitian) (hPP : P * P = P)
    {D : ℝ} (hD : 0 < D) (hgap : ∀ i ∈ occ, ∀ a ∉ occ, D ≤ e a - e i) :
    bareResponse u e occ P ≤ 2 / D *
      (trace (siteOccupation u occ P - siteOccupation u occ P * siteOccupation u occ P)).re := by
  rw [trace_defect hu occ hP hPP, Complex.ofReal_re, bareResponse, Finset.mul_sum]
  refine Finset.sum_le_sum fun i hi => ?_
  rw [Finset.mul_sum]
  refine Finset.sum_le_sum fun a ha => ?_
  rw [div_mul_eq_mul_div]
  exact div_le_div_of_nonneg_left (by positivity) hD (hgap i hi a (Finset.mem_compl.mp ha))

/-- Reverse bound: with all excitation energies positive and at most `W`, the bare response
is at least `(2/W) Tr(n - n²)`. -/
theorem le_bareResponse {u : d → d → ℂ} (hu : IsOrthonormalBasis u) {e : d → ℝ}
    {occ : Finset d} {P : Matrix d d ℂ} (hP : P.IsHermitian) (hPP : P * P = P)
    {W : ℝ} (hgap : ∀ i ∈ occ, ∀ a ∉ occ, 0 < e a - e i ∧ e a - e i ≤ W) :
    2 / W *
      (trace (siteOccupation u occ P - siteOccupation u occ P * siteOccupation u occ P)).re
      ≤ bareResponse u e occ P := by
  rw [trace_defect hu occ hP hPP, Complex.ofReal_re, bareResponse, Finset.mul_sum]
  refine Finset.sum_le_sum fun i hi => ?_
  rw [Finset.mul_sum]
  refine Finset.sum_le_sum fun a ha => ?_
  have hg := hgap i hi a (Finset.mem_compl.mp ha)
  rw [div_mul_eq_mul_div]
  exact div_le_div_of_nonneg_left (by positivity) hg.1 hg.2

/-- With all excitation energies at least `D > 0`, the bare response is at most
`Tr P / (2D)`. -/
theorem bareResponse_le_trace {u : d → d → ℂ} (hu : IsOrthonormalBasis u) {e : d → ℝ}
    {occ : Finset d} {P : Matrix d d ℂ} (hP : P.IsHermitian) (hPP : P * P = P)
    {D : ℝ} (hD : 0 < D) (hgap : ∀ i ∈ occ, ∀ a ∉ occ, D ≤ e a - e i) :
    bareResponse u e occ P ≤ (trace P).re / (2 * D) := by
  have hmain := bareResponse_le hu hP hPP hD hgap
  have hr : (density u occ)ᴴ = density u occ := by
    ext x y
    simp [density, Matrix.sum_apply, vecMulVec_apply, mul_comm]
  have hn : (siteOccupation u occ P)ᴴ = siteOccupation u occ P := by
    simp only [siteOccupation, conjTranspose_mul, hr, hP.eq, mul_assoc]
  have hnP : siteOccupation u occ P * P = siteOccupation u occ P := by
    rw [siteOccupation, mul_assoc _ P P, hPP]
  have hPn : P * siteOccupation u occ P = siteOccupation u occ P := by
    rw [siteOccupation, ← mul_assoc, ← mul_assoc, hPP]
  generalize siteOccupation u occ P = n at *
  -- the square of the Hermitian matrix 2n - P has non-negative trace
  have hpos : ∀ A : Matrix d d ℂ, 0 ≤ (trace (Aᴴ * A)).re := by
    intro A
    simp only [trace, diag_apply, Matrix.mul_apply, conjTranspose_apply, Complex.re_sum]
    refine Finset.sum_nonneg fun x _ => Finset.sum_nonneg fun y _ => ?_
    simp only [Complex.star_def, Complex.mul_re, Complex.conj_re, Complex.conj_im]
    nlinarith [mul_self_nonneg (A y x).re, mul_self_nonneg (A y x).im]
  have hsq : (n + n - P)ᴴ * (n + n - P)
      = P - ((n - n * n) + (n - n * n) + (n - n * n) + (n - n * n)) := by
    rw [conjTranspose_sub, conjTranspose_add, hn, hP.eq]
    simp only [sub_mul, mul_sub, add_mul, mul_add, hnP, hPn, hPP]
    abel
  have h := hpos (n + n - P)
  rw [hsq, trace_sub, trace_add, trace_add, trace_add] at h
  simp only [Complex.sub_re, Complex.add_re] at h
  have h4 : (trace (n - n * n)).re ≤ (trace P).re / 4 := by linarith
  calc bareResponse u e occ P ≤ 2 / D * (trace (n - n * n)).re := hmain
    _ ≤ 2 / D * ((trace P).re / 4) := by gcongr
    _ = (trace P).re / (2 * D) := by field_simp; ring

/-- For positive excitation energies, the bare response vanishes exactly when the occupation
matrix is idempotent. -/
theorem bareResponse_eq_zero_iff {u : d → d → ℂ} (hu : IsOrthonormalBasis u) {e : d → ℝ}
    {occ : Finset d} {P : Matrix d d ℂ} (hP : P.IsHermitian) (hPP : P * P = P)
    (hgap : ∀ i ∈ occ, ∀ a ∉ occ, 0 < e a - e i) :
    bareResponse u e occ P = 0 ↔
      siteOccupation u occ P * siteOccupation u occ P = siteOccupation u occ P := by
  -- a vanishing double sum of non-negative terms vanishes term by term
  have key : ∀ f : d → d → ℝ, (∀ i ∈ occ, ∀ a ∈ occᶜ, 0 ≤ f i a) →
      ∑ i ∈ occ, ∑ a ∈ occᶜ, f i a = 0 → ∀ i ∈ occ, ∀ a ∈ occᶜ, f i a = 0 := by
    intro f hf h i hi a ha
    have h1 := (Finset.sum_eq_zero_iff_of_nonneg
      (fun i hi => Finset.sum_nonneg (hf i hi))).mp h i hi
    exact (Finset.sum_eq_zero_iff_of_nonneg (hf i hi)).mp h1 a ha
  constructor
  · intro h
    have hz := key _ (fun i hi a ha => div_nonneg (by positivity)
      (hgap i hi a (Finset.mem_compl.mp ha)).le) h
    have hblock : density u occ * P * density u occᶜ = 0 := by
      rw [show density u occ = ∑ i ∈ occ, vecMulVec (u i) (star (u i)) from rfl,
        Finset.sum_mul, Finset.sum_mul]
      refine Finset.sum_eq_zero fun i hi => ?_
      rw [density, Finset.mul_sum]
      refine Finset.sum_eq_zero fun a ha => ?_
      have hm : matrixElement u P i a = 0 := by
        by_contra hne
        have hp : 0 < ‖matrixElement u P i a‖ := norm_pos_iff.mpr hne
        exact absurd (hz i hi a ha)
          (div_pos (by positivity) (hgap i hi a (Finset.mem_compl.mp ha))).ne'
      rw [matrixElement, Matrix.dotProduct_mulVec] at hm
      rw [vecMulVec_mul, vecMulVec_mul_vecMulVec, hm]
      ext x y
      simp [vecMulVec_apply]
    have hdef := occupation_defect hu occ hPP
    rw [hblock, zero_mul, mul_zero] at hdef
    exact (sub_eq_zero.mp hdef).symm
  · intro h
    have ht := trace_defect hu occ hP hPP
    rw [h, sub_self, trace_zero] at ht
    have hz := key _ (fun i _ a _ => by positivity) (Complex.ofReal_eq_zero.mp ht.symm)
    refine Finset.sum_eq_zero fun i hi => Finset.sum_eq_zero fun a ha => ?_
    rw [hz i hi a ha, mul_zero, zero_div]

/-- The two standard basis orbitals of a two-level system. -/
def dimerOrbital : Fin 2 → Fin 2 → ℂ := ![![1, 0], ![0, 1]]

/-- The projector on the equal-weight symmetric combination of the two orbitals. -/
def dimerProjector : Matrix (Fin 2) (Fin 2) ℂ := !![1/2, 1/2; 1/2, 1/2]

/-- The two-level system with energies `0` and `D > 0`, the lower orbital occupied and `P =
dimerProjector` meets the hypotheses of `bareResponse_le_trace`, and its bare response equals `Tr P
/ (2D)`. -/
theorem dimer_witness {D : ℝ} (hD : 0 < D) :
    IsOrthonormalBasis dimerOrbital ∧ dimerProjector.IsHermitian ∧
    dimerProjector * dimerProjector = dimerProjector ∧
    (∀ i ∈ ({0} : Finset (Fin 2)), ∀ a ∉ ({0} : Finset (Fin 2)),
      D ≤ (![0, D] : Fin 2 → ℝ) a - (![0, D] : Fin 2 → ℝ) i) ∧
    bareResponse dimerOrbital ![0, D] {0} dimerProjector
      = (trace dimerProjector).re / (2 * D) := by
  refine ⟨?_, ?_, ?_, ?_, ?_⟩
  · intro j k
    fin_cases j <;> fin_cases k <;> simp [dimerOrbital, dotProduct, Fin.sum_univ_succ]
  · ext i j
    fin_cases i <;> fin_cases j <;> simp [dimerProjector]
  · ext i j
    fin_cases i <;> fin_cases j <;>
      simp [dimerProjector, Matrix.mul_apply, Fin.sum_univ_succ] <;> norm_num
  · intro i hi a ha
    fin_cases i <;> fin_cases a <;> simp_all
  · have hc : ({0} : Finset (Fin 2))ᶜ = {1} := by decide
    have hm : matrixElement dimerOrbital dimerProjector 0 1 = 1 / 2 := by
      simp [matrixElement, dimerOrbital, dimerProjector, dotProduct, Matrix.mulVec,
        Fin.sum_univ_succ]
    have ht : trace dimerProjector = 1 := by
      rw [trace_fin_two]
      simp only [dimerProjector, Matrix.of_apply, Matrix.cons_val_zero, Matrix.cons_val_one]
      norm_num
    have hnorm : ‖(1 / 2 : ℂ)‖ = 1 / 2 := by norm_num
    rw [bareResponse, hc, Finset.sum_singleton, Finset.sum_singleton, hm, ht, hnorm]
    simp only [Matrix.cons_val_zero, Matrix.cons_val_one, Complex.one_re, sub_zero]
    have hD' : D ≠ 0 := hD.ne'
    field_simp
    try norm_num

end

end BareResponseBounds
```

```lean
#print axioms BareResponseBounds.bareResponse_le
#print axioms BareResponseBounds.le_bareResponse
#print axioms BareResponseBounds.bareResponse_le_trace
#print axioms BareResponseBounds.bareResponse_eq_zero_iff
```

```
'BareResponseBounds.bareResponse_le' depends on axioms: [propext, Classical.choice, Quot.sound]
'BareResponseBounds.le_bareResponse' depends on axioms: [propext, Classical.choice, Quot.sound]
'BareResponseBounds.bareResponse_le_trace' depends on axioms: [propext, Classical.choice, Quot.sound]
'BareResponseBounds.bareResponse_eq_zero_iff' depends on axioms: [propext, Classical.choice, Quot.sound]
```

## How the proof follows the algebra

**Completeness.** `density_compl` puts the orbitals into the columns of a square matrix. Orthonormality says that its conjugate transpose is a left inverse, and `mul_eq_one_comm` makes it a right inverse as well. That is the completeness relation, and splitting the sum over orbitals gives $q=1-r$.

**The trace identity.** `occupation_defect` is the expansion of $n-n^2$: `noncomm_ring` handles the products of non-commuting matrices, and `hPP` removes the repeated $P$. `trace_defect` cycles the trace and expands both projectors. Inside it, `hpair` evaluates the trace for one pair of orbitals, and `hswap` uses Hermiticity to turn the second factor into the conjugate of the first.

**The two energy bounds.** `bareResponse_le` and `le_bareResponse` rewrite the trace as a double sum and compare it with the response term by term. In both, `div_le_div_of_nonneg_left` is the replacement of a denominator.

**The bound by the subspace dimension.** In `bareResponse_le_trace`, `hpos` shows that $\mathrm{Tr}(A^\dagger A)$ has non-negative real part, as a sum of squared moduli. `hsq` expands the square of $2n-P$, written as `n + n - P`. The closing `calc` combines the resulting inequality with the main bound.

**Vanishing response.** In `bareResponse_eq_zero_iff`, `key` states that a vanishing double sum of non-negative terms vanishes term by term. It is applied to the response in one direction and to the squared matrix elements in the other. `hblock` is the statement $rPq=0$.

**A case of equality.** `dimer_witness` takes two levels at $0$ and $D$, the lower one occupied, with $P$ projecting on their normalised symmetric combination. The matrix element is $1/2$, so $R=1/(2D)$, and $\mathrm{Tr}\,P=1$. The constant in the bound $\mathrm{Tr}\,P/(2D)$ is therefore the best possible.
